import Mathlib

/-!
# Carbon removed per cycle by oxygen adsorption and ion impact

Oxygen adsorbs on a hydrogenated carbon film; ions then release it as CO and CO₂, the only carbon products. The film keeps its composition and density ρ. With N_O oxygen atoms leaving per area and cycle, and n_C carbon atoms per volume, the thickness removed is N_O/(n_C(2−p)), where p is the CO fraction of the carbon-bearing molecules.

Oxygen sticks on free sites without desorption. Here a is the dimensionless dose (sticking probability × flux × time / sites per area), and t0 is the occupied fraction before exposure.

The film has y hydrogen atoms per carbon atom, and r = m_H/m_C is the atomic mass ratio. If a fraction w of the released hydrogen leaves as water, also consuming oxygen, the thickness becomes (1+ry)/(2−p+wy/2) in units of N_O·m_C/ρ.
-/

open Real

namespace CarbonRemovedPerCycleByOxygen

/-- With ψ = p/(2−p) the share of the oxygen that leaves as CO, (1+ψ)/2 equals 1/(2−p), the number of carbon atoms removed per oxygen atom. -/
theorem carbon_per_oxygen_from_co_oxygen_share (p : ℝ) (hp : 0 < p) (hne : 2 - p ≠ 0) :
    (1 + p / (2 - p)) / 2 = 1 / (2 - p) := by
  field_simp
  ring

/-- The first-order CO₂-rich approximation 1/2 + p/4 falls short of the exact carbon-per-oxygen ratio 1/(2−p) by the relative amount p²/4. -/
theorem co2_rich_approximation_relative_deficit (p : ℝ) (hp : 0 < p) :
    1 - (1 / 2 + p / 4) * (2 - p) = p ^ 2 / 4 := by
  ring

/-- The derivative of the occupied fraction 1 − (1−t0)·exp(−a) with respect to the oxygen dose a equals the fraction of sites still free. -/
theorem coverage_growth_rate_equals_free_fraction (a t0 : ℝ) (ha : 0 < a) (ht0 : 0 < t0) :
    deriv (fun a ↦ 1 - (1 - t0) * exp (-a)) a = 1 - (1 - (1 - t0) * exp (-a)) := by
  have hder : HasDerivAt (fun a ↦ 1 - (1 - t0) * exp (-a)) _ a :=
    ((hasDerivAt_id' _).fun_neg.exp.const_mul (1 - t0)).const_sub 1
  rw [hder.deriv]
  ring

/-- With water as an additional product, the derivative of the scaled thickness (1+ry)/(2−p+wy/2) with respect to the hydrogen content y, at fixed p, w and r, is (r(2−p) − w/2)/(2−p+wy/2)². -/
theorem thickness_derivative_in_hydrogen_content (p w y r : ℝ) (hp : 0 < p) (hw : 0 < w) (hy : 0 < y) (hr : 0 < r)
    (hne : 2 - p + w * y / 2 ≠ 0) (hne1 : (2 - p + w * y / 2) ^ 2 ≠ 0) :
    deriv (fun y ↦ (1 + r * y) / (2 - p + w * y / 2)) y = (r * (2 - p) - w / 2) / (2 - p + w * y / 2) ^ 2 := by
  have hder : HasDerivAt (fun y ↦ (1 + r * y) / (2 - p + w * y / 2)) _ y :=
    (((hasDerivAt_id' _).const_mul r).const_add 1).fun_div ((((hasDerivAt_id' _).const_mul w).div_const 2).const_add (2 - p)) hne
  rw [hder.deriv]
  ring

end CarbonRemovedPerCycleByOxygen
